import Mathlib

/-!
# Dispersion cubic and spectral width of an unsaturated SASE free-electron laser

A one-dimensional, monoenergetic electron beam without space charge amplifies shot noise in a uniform undulator, below saturation. The Pierce parameter is rr = ρ, the undulator wavenumber kk = k_u (2π over the period), and the undulator length zz = z. The relative offset from the resonant frequency ω₀ is nu = (ω − ω₀)/ω₀, and dd is the detuning δ = nu/(2ρ).

Field modes proportional to exp(−iμ·2ρk_u z) obey μ²(μ − δ) = 1. To second order in δ, the roots have the form μ₀ + δ/3 + δ²/(9μ₀) with μ₀³ = 1; sg is a positive real number in the place of μ₀ in this expression. The growing root, μ₀ = exp(2πi/3), has Im μ ≈ (√3/2)(1 − δ²/9), so the power grows as exp(G − Gδ²/9), where G = 2√3 ρk_u z counts the power gain lengths.
-/

open Real

namespace DispersionCubicAndSpectralWidthOf

/-- For real detuning δ and real sg > 0, the trial value μ = δ/3 + sg + δ²/(9 sg) gives exactly μ²(μ − δ) = sg³ + δ⁶/(729 sg³) − 2δ³/27. -/
theorem dispersion_cubic_at_real_trial_root (dd sg : ℝ) (hsg : 0 < sg) :
    (dd / 3 + sg + dd ^ 2 / (9 * sg)) ^ 2 * (dd / 3 + sg + dd ^ 2 / (9 * sg) - dd) = sg ^ 3 + dd ^ 6 / (729 * sg ^ 3) - 2 * dd ^ 3 / 27 := by
  field_simp
  ring

/-- For positive ρ, k_u and z, the reduction Gδ²/9 of the power gain exponent at detuning δ = nu/(2ρ) equals nu²/(2σ²), the form for a Gaussian in the relative frequency offset nu with variance σ² = 3√3 ρ/(k_u z). -/
theorem detuning_gain_loss_eq_gaussian_exponent (nu rr kk zz : ℝ) (hrr : 0 < rr) (hkk : 0 < kk) (hzz : 0 < zz) :
    2 * (2 * rr * kk * zz) * (√3 / 2) * (nu / (2 * rr)) ^ 2 / 9 = nu ^ 2 / (2 * (3 * √3 * rr / (kk * zz))) := by
  field_simp
  rw [Real.sq_sqrt (by positivity)]
  ring

end DispersionCubicAndSpectralWidthOf
